import Mathlib

/-!
# Read signal and leakage of a DRAM cell

A DRAM cell of capacitance Cs, at voltage va just before a read, shares charge with a bit line of capacitance Cb precharged to vp. The capacitances are constant, charge is conserved and sharing runs to completion. The read signal is the final bit-line voltage minus a reference held at vp, and rr stands for the ratio Cs/(Cs + Cb). An instrument measures this signal with gain gg and additive offset bb.

During retention the cell is assumed to relax through a linear leakage path towards the voltage vl with time constant tc. In the leakage theorem, tt is the time since writing and va is instead the cell voltage at tt = 0. Voltages are measured from ground, and the theorems take all variables to be positive.
-/

open Real

namespace ReadSignalAndLeakageOfA

/-- The common voltage after charge sharing, (Cs·va + Cb·vp)/(Cs + Cb), minus the precharge voltage vp equals Cs/(Cs + Cb) times va − vp. -/
theorem charge_sharing_read_signal (Cs Cb va vp : ℝ) (hCs : 0 < Cs) (hCb : 0 < Cb) (hva : 0 < va) (hvp : 0 < vp) :
    (Cs * va + Cb * vp) / (Cs + Cb) - vp = Cs / (Cs + Cb) * (va - vp) := by
  field_simp
  ring

/-- The cell voltage V = vl + (va − vl)·exp(−tt/tc) satisfies the leakage equation dV/d(tt) = −(V − vl)/tc. -/
theorem exponential_relaxation_solves_leakage_equation (va tt tc vl : ℝ) (hva : 0 < va) (htt : 0 < tt) (htc : 0 < tc) (hvl : 0 < vl) :
    deriv (fun tt ↦ vl + (va - vl) * exp ((-tt) / tc)) tt = (-(vl + (va - vl) * exp ((-tt) / tc) - vl)) / tc := by
  have hder : HasDerivAt (fun tt ↦ vl + (va - vl) * exp ((-tt) / tc)) _ tt :=
    (((hasDerivAt_id' _).fun_neg.div_const tc).exp.const_mul (va - vl)).const_add vl
  rw [hder.deriv]
  ring

/-- The read signal rr·(va − vp), measured with gain gg and offset bb, equals an ideal read signal with the ratio gg·rr in place of rr and the cell voltage va + bb/(gg·rr) in place of va. -/
theorem gain_and_offset_rescale_ratio_and_shift_cell_voltage (va vp rr gg bb : ℝ) (hva : 0 < va) (hvp : 0 < vp) (hrr : 0 < rr) (hgg : 0 < gg)
    (hbb : 0 < bb) :
    gg * rr * (va - vp) + bb = gg * rr * (va + bb / (gg * rr) - vp) := by
  field_simp
  ring

end ReadSignalAndLeakageOfA
